import Mathlib

/-!
# SiO₂ interlayer thickness from Si 2p intensities: uneven thickness and counting error

A SiO₂ interlayer lies between a silicon substrate and a uniform, silicon-free cap. Si 2p photoelectrons travel in straight lines and are attenuated exponentially, the oxide and elemental components equally within each material. The interlayer thickness is inferred as d = a·ln(1 + N1/(N2·Rr)). Here a = L·cos θ, with L the attenuation length in SiO₂ and θ the emission angle from the surface normal. N1 and N2 are the oxide and elemental counts, taken as large, independent Poisson counts without background, so each has variance equal to itself. Rr is the intensity from bare, semi-infinite SiO₂ divided by that from bare, semi-infinite silicon.

If equal areas of the interlayer are thicker and thinner than the mean by ws, and each electron stays within its own patch, the inferred thickness falls short of the mean by a·ln cosh(ws/a).
-/

open Real

namespace SioInterlayerThicknessFromSiP

/-- For positive a and ws, the derivative of the thickness deficit a·ln cosh(ws/a) with respect to the depth scale a, at fixed ws, is ln cosh(ws/a) − (ws/a)·tanh(ws/a). -/
theorem deriv_thickness_deficit_wrt_depth_scale (a ws : ℝ) (ha : 0 < a) (hws : 0 < ws) :
    deriv (fun a ↦ a * log (cosh (ws / a))) a = log (cosh (ws / a)) - ws / a * tanh (ws / a) := by
  have hder : HasDerivAt (fun a ↦ a * log (cosh (ws / a))) _ a :=
    (hasDerivAt_id' _).fun_mul (((hasDerivAt_const _ ws).fun_div (hasDerivAt_id' _) (by positivity)).cosh.log (by positivity))
  rw [hder.deriv]
  simp only [Real.sinh_eq, Real.cosh_eq, Real.tanh_eq_sinh_div_cosh]
  field_simp
  ring

/-- For d = a·ln(1 + N1/(N2·Rr)) with a, Rr, N1 and N2 positive, the first-order counting variance N1·(∂d/∂N1)² + N2·(∂d/∂N2)² equals [a·(1 − 1/(1 + N1/(N2·Rr)))]²·(1/N1 + 1/N2). -/
theorem first_order_counting_variance_of_thickness (a Rr N1 N2 : ℝ) (ha : 0 < a) (hRr : 0 < Rr) (hN1 : 0 < N1) (hN2 : 0 < N2) :
    N1 * (deriv (fun N1 ↦ a * log (1 + N1 / (N2 * Rr))) N1) ^ 2 + N2 * (deriv (fun N2 ↦ a * log (1 + N1 / (N2 * Rr))) N2) ^ 2 = (a * (1 - 1 / (1 + N1 / (N2 * Rr)))) ^ 2 * (1 / N1 + 1 / N2) := by
  have hder1 : HasDerivAt (fun N1 ↦ a * log (1 + N1 / (N2 * Rr))) _ N1 :=
    ((((hasDerivAt_id' _).div_const (N2 * Rr)).const_add 1).log (by positivity)).const_mul a
  have hder2 : HasDerivAt (fun N2 ↦ a * log (1 + N1 / (N2 * Rr))) _ N2 :=
    ((((hasDerivAt_const _ N1).fun_div ((hasDerivAt_id' _).mul_const Rr) (by positivity)).const_add 1).log (by positivity)).const_mul a
  rw [hder1.deriv, hder2.deriv]
  field_simp
  ring

end SioInterlayerThicknessFromSiP
